import Mathlib

/-!
# Compensation factor and compensated fraction in Poole–Frenkel conduction

In a neutral Ta₂O₅ film, donors (density N_D, degeneracy g) release electrons by Poole–Frenkel emission; acceptors (density N_A < N_D) are all filled. The steady state gives n(n+N_A)/(N_D−N_A−n) = K, the emission rate divided by the capture coefficient. The compensation factor is r = d(ln K)/d(ln n). In the first theorem, ns is the free-electron density n, As is N_A, and Ms is N_D−N_A.

Under strong compensation (r = 1), the intercepts of Poole–Frenkel plots at two temperatures determine L, where exp(L) = qμN_c(1−θ)/(gσθ). Here θ = N_A/N_D is the compensated fraction, q the elementary charge, μ the constant mobility, N_c the conduction band's effective density of states at the lower temperature, and σ a reference conductivity. In the second theorem, tt is L and As is gσ/(qμN_c), so θ = 1/(1+As·exp(tt)).
-/

open Real

namespace CompensationFactorAndCompensatedFractionIn

/-- For K = n(n+N_A)/(N_D−N_A−n) with N_A > 0 and 0 < n < N_D−N_A, the compensation factor r = n·d(ln K)/dn equals 1 + n/(n+N_A) + n/(N_D−N_A−n). -/
theorem compensation_factor_eq_one_add_density_ratios (As ns Ms : ℝ) (hAs : 0 < As) (hns : 0 < ns) (hMs : 0 < Ms) (hne : Ms - ns ≠ 0) :
    ns * deriv (fun ns ↦ log (ns * (ns + As) / (Ms - ns))) ns = 1 + ns / (ns + As) + ns / (Ms - ns) := by
  have hder : HasDerivAt (fun ns ↦ log (ns * (ns + As) / (Ms - ns))) _ ns :=
    (((hasDerivAt_id' _).fun_mul ((hasDerivAt_id' _).add_const As)).fun_div ((hasDerivAt_id' _).const_sub Ms) hne).log (by positivity)
  rw [hder.deriv]
  field_simp
  ring

/-- For As > 0 and L > 0, the compensated fraction θ = 1/(1+As·exp(L)) satisfies dθ/dL = −θ(1−θ). -/
theorem deriv_compensated_fraction_wrt_intercept_parameter (As tt : ℝ) (hAs : 0 < As) (htt : 0 < tt) :
    deriv (fun tt ↦ 1 / (1 + As * exp tt)) tt = (-(1 / (1 + As * exp tt))) * (1 - 1 / (1 + As * exp tt)) := by
  have hder : HasDerivAt (fun tt ↦ 1 / (1 + As * exp tt)) _ tt :=
    (hasDerivAt_const _ 1).fun_div (((hasDerivAt_id' _).exp.const_mul As).const_add 1) (by positivity)
  rw [hder.deriv]
  field_simp
  ring

end CompensationFactorAndCompensatedFractionIn
